import Mathlib

/-!
# Model potential and squared separation of a Na⁺–Cl⁻ pair in transition-state theory

A Na⁺–Cl⁻ pair at separation r in a homogeneous, isotropic host is treated by classical transition-state theory. Its potential of mean force is assumed to be w(r) = W(3ξ² − 2ξ³), with ξ = (r − r_a)/d, for 0 ≤ r ≤ r_a + 3d/2. The well lies at r_a, the barrier top at r_b = r_a + d, and K = 6W/d².

In the theorems on w, x is r, a is r_a, b is the well-to-barrier distance d (so a + b is r_b), t is the barrier height W, and u is the dividing sphere's outward displacement from r_b.

A reaction coordinate's velocity variance involves its squared gradient with respect to each ion's position. In the theorem on the coordinate r², x1, y1, z1 and x2, y2, z2 are the two ions' Cartesian coordinates, and uu is r².
-/

open Real

namespace ModelPotentialAndSquaredSeparationOf

/-- For positive r, r_a, d and W, the slope of the cubic model potential is w′(r) = K(r − r_a)(r_b − r)/d, with K = 6W/d² and r_b = r_a + d. -/
theorem slope_of_model_potential (x a b t : ℝ) (hx : 0 < x) (ha : 0 < a) (hb : 0 < b) (ht : 0 < t) :
    deriv (fun x ↦ t * (3 * ((x - a) / b) ^ 2 - 2 * ((x - a) / b) ^ 3)) x = 6 * t / b ^ 2 * (x - a) * (a + b - x) / b := by
  have hder : HasDerivAt (fun x ↦ t * (3 * ((x - a) / b) ^ 2 - 2 * ((x - a) / b) ^ 3)) _ x :=
    ((((((hasDerivAt_id' _).sub_const a).div_const b).fun_pow 2).const_mul 3).fun_sub (((((hasDerivAt_id' _).sub_const a).div_const b).fun_pow 3).const_mul 2)).const_mul t
  rw [hder.deriv]
  grind

/-- The squares of the derivatives of r² with respect to the three Cartesian coordinates of the first ion add up to 4r². -/
theorem squared_gradient_of_squared_separation (x1 y1 z1 x2 y2 z2 uu : ℝ) (euu : uu = (x1 - x2) ^ 2 + (y1 - y2) ^ 2 + (z1 - z2) ^ 2) :
    (deriv (fun x1 ↦ (x1 - x2) ^ 2 + (y1 - y2) ^ 2 + (z1 - z2) ^ 2) x1) ^ 2 + (deriv (fun y1 ↦ (x1 - x2) ^ 2 + (y1 - y2) ^ 2 + (z1 - z2) ^ 2) y1) ^ 2 + (deriv (fun z1 ↦ (x1 - x2) ^ 2 + (y1 - y2) ^ 2 + (z1 - z2) ^ 2) z1) ^ 2 = 4 * uu := by
  subst euu
  have hder1 : HasDerivAt (fun x1 ↦ (x1 - x2) ^ 2 + (y1 - y2) ^ 2 + (z1 - z2) ^ 2) _ x1 :=
    ((((hasDerivAt_id' _).sub_const x2).fun_pow 2).add_const ((y1 - y2) ^ 2)).add_const ((z1 - z2) ^ 2)
  have hder2 : HasDerivAt (fun y1 ↦ (x1 - x2) ^ 2 + (y1 - y2) ^ 2 + (z1 - z2) ^ 2) _ y1 :=
    ((((hasDerivAt_id' _).sub_const y2).fun_pow 2).const_add ((x1 - x2) ^ 2)).add_const ((z1 - z2) ^ 2)
  have hder3 : HasDerivAt (fun z1 ↦ (x1 - x2) ^ 2 + (y1 - y2) ^ 2 + (z1 - z2) ^ 2) _ z1 :=
    (((hasDerivAt_id' _).sub_const z2).fun_pow 2).const_add ((x1 - x2) ^ 2 + (y1 - y2) ^ 2)
  rw [hder1.deriv, hder2.deriv, hder3.deriv]
  ring

/-- For positive r_a, d and W, the cubic model potential at a distance u > 0 outside the barrier top is w(r_b + u) = W − Ku²/2 − 2W(u/d)³, with K = 6W/d². -/
theorem model_potential_beyond_barrier_top (u a b t : ℝ) (hu : 0 < u) (ha : 0 < a) (hb : 0 < b) (ht : 0 < t) :
    t * (3 * ((a + b + u - a) / b) ^ 2 - 2 * ((a + b + u - a) / b) ^ 3) = t - 6 * t / b ^ 2 * u ^ 2 / 2 - 2 * t * (u / b) ^ 3 := by
  field_simp
  ring

end ModelPotentialAndSquaredSeparationOf
